import Mathlib

/-!
# Interdiffusion coefficients from two flux moments in a ternary diffusion couple

Two effectively semi-infinite, uniform layers of a single-phase ternary alloy, joined at x = x₀, interdiffuse along x for a time t at constant temperature and molar volume. Cⱼ is the mole fraction of component j and Jⱼ its molar flux times the molar volume, with J₁ + J₂ + J₃ = 0. For one component i (1 or 2), Jᵢ = −n1·∂C₁/∂x − n2·∂C₂/∂x, with constant interdiffusion coefficients n1 and n2. For a range from x₁ to x₂ at time t, p1 and p2 are Cⱼ(x₁) − Cⱼ(x₂) for j = 1 and 2, and q1 and q2 are likewise 2t·[Jⱼ(x₁) − Jⱼ(x₂)]. Over this range, ∫Jᵢ dx = n1·p1 + n2·p2 and ∫(x − x₀)·Jᵢ dx = n1·q1 + n2·q2. All six quantities are taken as positive, and p1·q2 − p2·q1 as nonzero.
-/

open Real

namespace InterdiffusionCoefficientsFromTwoFluxMoments

/-- With the two flux integrals written as n1·p1 + n2·p2 and n1·q1 + n2·q2, the first integral times q2 minus the second times p2, divided by p1·q2 − p2·q1, equals the interdiffusion coefficient n1. -/
theorem first_interdiffusion_coefficient_from_flux_moments (n1 n2 p1 p2 q1 q2 : ℝ) (hn1 : 0 < n1) (hn2 : 0 < n2) (hp1 : 0 < p1) (hp2 : 0 < p2)
    (hq1 : 0 < q1) (hq2 : 0 < q2) (hne : p1 * q2 - p2 * q1 ≠ 0) :
    ((n1 * p1 + n2 * p2) * q2 - (n1 * q1 + n2 * q2) * p2) / (p1 * q2 - p2 * q1) = n1 := by
  field_simp
  ring

/-- With the same two flux integrals, the second times p1 minus the first times q1, divided by p1·q2 − p2·q1, equals the interdiffusion coefficient n2. -/
theorem second_interdiffusion_coefficient_from_flux_moments (n1 n2 p1 p2 q1 q2 : ℝ) (hn1 : 0 < n1) (hn2 : 0 < n2) (hp1 : 0 < p1) (hp2 : 0 < p2)
    (hq1 : 0 < q1) (hq2 : 0 < q2) (hne : p1 * q2 - p2 * q1 ≠ 0) :
    ((n1 * q1 + n2 * q2) * p1 - (n1 * p1 + n2 * p2) * q1) / (p1 * q2 - p2 * q1) = n2 := by
  grind

end InterdiffusionCoefficientsFromTwoFluxMoments
